import Mathlib

/-!
# The Anand stress–strain curve of a solder element with hardening exponent 2

A homogeneous solder element without elastic strain is pulled in uniaxial tension at constant plastic strain rate and temperature. In the Anand model, the flow law then makes the true stress σ proportional to the deformation resistance s: σ = c·s with constant c > 0. The hardening law with exponent 2 is ds/dx = h₀(1 − s/s*)², where x is the logarithmic plastic strain, h₀ the hardening constant and s* the saturation resistance. Initially s = s₀, with 0 < s₀ < s*.

The relative gap to saturation is u = 1 − s/s*; w = 1 − s₀/s* is its initial value, and k = h₀/s*. P = c·s₀ is the initial flow stress, D = c·(s* − s₀) the initial stress gap, so P + D is the saturation stress, and H = c·h₀. In the theorems x, k, w, P, D and H are positive.
-/

open Real

namespace TheAnandStressStrainCurveOf

/-- The relative gap u(x) = 1/(1/w + k·x), whose reciprocal is linear in plastic strain, satisfies du/dx = −k·u² at every positive plastic strain x. -/
theorem relative_gap_satisfies_quadratic_decay_law (x k w : ℝ) (hx : 0 < x) (hk : 0 < k) (hw : 0 < w) :
    deriv (fun x ↦ 1 / (1 / w + k * x)) x = (-k) * (1 / (1 / w + k * x)) ^ 2 := by
  have hder : HasDerivAt (fun x ↦ 1 / (1 / w + k * x)) _ x :=
    (hasDerivAt_const _ 1).fun_div (((hasDerivAt_id' _).const_mul k).const_add (1 / w)) (by positivity)
  rw [hder.deriv]
  field_simp
  ring

/-- The hyperbolic stress–strain curve σ(x) = P + D − D/(1 + x·H·D/(P + D)²) satisfies the hardening law with exponent 2 written for the stress, dσ/dx = H·(1 − σ/(P + D))², at every positive plastic strain x. -/
theorem hyperbolic_stress_curve_satisfies_hardening_law (x P D H : ℝ) (hx : 0 < x) (hP : 0 < P) (hD : 0 < D) (hH : 0 < H) :
    deriv (fun x ↦ P + D - D / (1 + x * H * D / (P + D) ^ 2)) x = H * (1 - (P + D - D / (1 + x * H * D / (P + D) ^ 2)) / (P + D)) ^ 2 := by
  have hder : HasDerivAt (fun x ↦ P + D - D / (1 + x * H * D / (P + D) ^ 2)) _ x :=
    ((hasDerivAt_const _ D).fun_div (((((hasDerivAt_id' _).mul_const H).mul_const D).div_const ((P + D) ^ 2)).const_add 1) (by positivity)).const_sub (P + D)
  rw [hder.deriv]
  field_simp
  ring

end TheAnandStressStrainCurveOf
